import Mathlib

/-!
# Removal rate of a capped silicon deposit cleared through pinholes

A thin, uniform silicon deposit lies under an inert cap. From time zero, a cleaning gas enters through point pinholes placed independently and uniformly with mean areal density c. It removes the deposit sideways, and every cavity front recedes at the same constant speed u. The cavities are discs of radius ut that merge as they grow. The mean fraction removed at time t is X(t) = 1 − exp(−πcu²t²); the theorems take this law as given and evaluate its time derivative, the removal rate dX/dt.

Lf is the mean length of front per unit area at time t, and tpsym is the time at which the removal rate peaks. Their expressions, Lf = 2πcut·exp(−πcu²t²) and tpsym = 1/(u√(2πc)), enter as hypotheses. Both c and u are positive.
-/

open Real

namespace RemovalRateOfACappedSilicon

/-- At any time t > 0, the removal rate dX/dt equals the front speed u times the mean front length per unit area, Lf = 2πcut·exp(−πcu²t²). -/
theorem removal_rate_eq_speed_mul_front_length (c u t Lf : ℝ) (hc : 0 < c) (hu : 0 < u) (ht : 0 < t)
    (eLf : Lf = 2 * π * c * u * t * exp ((-π) * c * u ^ 2 * t ^ 2)) :
    deriv (fun t ↦ 1 - exp ((-π) * c * u ^ 2 * t ^ 2)) t = u * Lf := by
  subst eLf
  have hder : HasDerivAt (fun t ↦ 1 - exp ((-π) * c * u ^ 2 * t ^ 2)) _ t :=
    (((hasDerivAt_id' _).fun_pow 2).const_mul ((-π) * c * u ^ 2)).exp.const_sub 1
  rw [hder.deriv]
  ring

/-- At the time tpsym = 1/(u√(2πc)), the removal rate dX/dt equals u√(2πc)·exp(−1/2). -/
theorem removal_rate_at_peak_time (c u tpsym : ℝ) (hc : 0 < c) (hu : 0 < u) (etpsym : tpsym = 1 / (u * √(2 * π * c))) :
    deriv (fun t ↦ 1 - exp ((-π) * c * u ^ 2 * t ^ 2)) tpsym = u * √(2 * π * c) * exp ((-1) / 2) := by
  subst etpsym
  have hder : HasDerivAt (fun t ↦ 1 - exp ((-π) * c * u ^ 2 * t ^ 2)) _ (1 / (u * √(2 * π * c))) :=
    (((hasDerivAt_id' _).fun_pow 2).const_mul ((-π) * c * u ^ 2)).exp.const_sub 1
  rw [hder.deriv]
  grind

end RemovalRateOfACappedSilicon
